import Mathlib

/-!
# Clamped circular plate over a vapour pocket: rim conditions and pressure–volume product

A thin, linearly elastic plate covers a circular pocket of vapour and is clamped at the pocket's rim. The vapour pressure is uniform and bends the plate outward; the deflection is small, and stretching of the mid-plane is neglected. Here a is the radius of the pocket, r the distance from its centre, D the bending stiffness of the plate, po the outside pressure and p the overpressure, that is, the vapour pressure minus po. The deflection of the plate is w(r) = p (a² − r²)² / (64 D), and the volume under the deflected plate is π p a⁶ / (192 D). The pocket has no other volume. The symbol g stands for p a², so that p = g / a².
-/

open Real

namespace ClampedCircularPlateOverAVapour

/-- The deflection p (a² − r²)² / (64 D) is zero at the rim, r = a. -/
theorem deflection_at_rim_eq_zero (a p D : ℝ) (ha : 0 < a) (hp : 0 < p) (hD : 0 < D) :
    p * (a ^ 2 - a ^ 2) ^ 2 / (64 * D) = 0 := by
  ring

/-- The derivative of the deflection p (a² − r²)² / (64 D) with respect to r is zero at the rim, r = a. -/
theorem slope_at_rim_eq_zero (a p D : ℝ) (ha : 0 < a) (hp : 0 < p) (hD : 0 < D) :
    deriv (fun r ↦ p * (a ^ 2 - r ^ 2) ^ 2 / (64 * D)) a = 0 := by
  have hder : HasDerivAt (fun r ↦ p * (a ^ 2 - r ^ 2) ^ 2 / (64 * D)) _ a :=
    (((((hasDerivAt_id' _).fun_pow 2).const_sub (a ^ 2)).fun_pow 2).const_mul p).div_const (64 * D)
  rw [hder.deriv]
  ring

/-- With the overpressure written as g / a², the product of the absolute vapour pressure and the pocket volume equals π (po g a⁴ + g² a²) / (192 D). -/
theorem vapour_pressure_mul_volume_in_terms_of_g (a D g po : ℝ) (ha : 0 < a) (hD : 0 < D) (hg : 0 < g) (hpo : 0 < po) :
    (po + g / a ^ 2) * (g / a ^ 2) * π * a ^ 6 / (192 * D) = π * (po * g * a ^ 4 + g ^ 2 * a ^ 2) / (192 * D) := by
  field_simp

end ClampedCircularPlateOverAVapour
